import Mathlib

/-!
# State density, carrier occupation and optical balance in a quantum well

A semiconductor quantum well has one conduction and one valence subband, both isotropic and parabolic in the plane and doubly spin degenerate. Electrons and holes each follow a Fermi distribution at the common temperature T, and optical transitions conserve the in-plane wavevector.

For either carrier, m is the in-plane effective mass, en the in-plane kinetic energy measured from the subband edge into the band, and hb the reduced Planck constant ħ. The reduced energy is u = en/(k_B T), with k_B the Boltzmann constant. The reduced quasi-Fermi level eta is the distance of the carrier's quasi-Fermi level from its subband edge, divided by k_B T and positive inside the band. For a pair of states at the same wavevector, f and g are the probabilities that the conduction state and the valence state, respectively, hold an electron.
-/

open Real

namespace StateDensityCarrierOccupationAndOptical

/-- The derivative with respect to the kinetic energy en of the number of states per area up to en, counting both spins, is m/(π ħ²). This density of states does not depend on en. -/
theorem subband_density_of_states_is_constant (en m hb : ℝ) (hen : 0 < en) (hm : 0 < m) (hhb : 0 < hb) :
    deriv (fun en ↦ 2 * π * (2 * m * en / hb ^ 2) / (2 * π) ^ 2) en = m / (π * hb ^ 2) := by
  have hder : HasDerivAt (fun en ↦ 2 * π * (2 * m * en / hb ^ 2) / (2 * π) ^ 2) _ en :=
    ((((hasDerivAt_id' _).const_mul (2 * m)).div_const (hb ^ 2)).const_mul (2 * π)).div_const ((2 * π) ^ 2)
  rw [hder.deriv]
  field_simp

/-- The derivative of −ln(1 + exp(eta − u)) with respect to the reduced energy u is the Fermi occupation 1/(1 + exp(u − eta)). -/
theorem fermi_occupation_has_logarithmic_antiderivative (u eta : ℝ) (hu : 0 < u) (heta : 0 < eta) :
    deriv (fun u ↦ -log (1 + exp (eta - u))) u = 1 / (1 + exp (u - eta)) := by
  have hder : HasDerivAt (fun u ↦ -log (1 + exp (eta - u))) _ u :=
    ((((hasDerivAt_id' _).const_sub eta).exp.const_add 1).log (by positivity)).fun_neg
  rw [hder.deriv]
  simp only [Real.exp_add, Real.exp_sub, Real.exp_neg]
  field_simp
  ring

/-- The occupation factor for stimulated emission, f(1 − g), minus that for absorption, g(1 − f), equals the difference f − g between the electron occupations of the conduction and valence states. -/
theorem emission_minus_absorption_factor_eq_occupation_difference (f g : ℝ) (hf : 0 < f) (hg : 0 < g) :
    f * (1 - g) - g * (1 - f) = f - g := by
  ring

end StateDensityCarrierOccupationAndOptical
